import Mathlib

/-!
# Angular modes in slow viscous flow past a sphere

A rigid sphere of radius a rests in a steady, axisymmetric, incompressible stream of speed U and kinematic viscosity ν, at small Reynolds number Re = Ua/ν. The variable z is cos θ, with the polar angle θ measured from the downstream direction. Both theorems assume z > 0. The stream function is expanded in angular modes, of which the first is S1 = 1 − z² and the third is S3 = (1 − z²)(5z² − 1). The mode S1 carries the drag. The outer radial variable Rr is the distance from the sphere's centre in units of ν/U. In the outer (Oseen) region, the scaled stream function is that of the uniform stream plus Re·Ψ₁ at first order, where Ψ₁ = −(3/2)(1 + z)(1 − exp(−Rr(1 − z)/2)) is taken as given. The product z²·S1 occurs in the second-order inertial forcing near the sphere.
-/

open Real

namespace AngularModesInSlowViscousFlow

/-- At fixed z > 0, the derivative of the Oseen correction Ψ₁ with respect to the outer radius Rr, taken at Rr = 0, equals −(3/4)·S1. -/
theorem oseen_stream_function_radial_slope_at_origin (z S1 : ℝ) (hz : 0 < z) (eS1 : S1 = 1 - z ^ 2) :
    deriv (fun Rr ↦ (-3) * (1 + z) * (1 - exp ((-Rr) * (1 - z) / 2)) / 2) 0 = (-3) * S1 / 4 := by
  subst eS1
  have hder : HasDerivAt (fun Rr ↦ (-3) * (1 + z) * (1 - exp ((-Rr) * (1 - z) / 2)) / 2) _ 0 :=
    (((((hasDerivAt_id' _).fun_neg.mul_const (1 - z)).div_const 2).exp.const_sub 1).const_mul ((-3) * (1 + z))).div_const 2
  rw [hder.deriv]
  simp
  ring

/-- For z = cos θ > 0, the product z²·S1 is the sum of the first and third angular modes, S1 and S3, each with coefficient 1/5. -/
theorem cos_sq_times_first_mode_decomposition (z S1 S3 : ℝ) (hz : 0 < z) (eS1 : S1 = 1 - z ^ 2)
    (eS3 : S3 = (1 - z ^ 2) * (5 * z ^ 2 - 1)) :
    z ^ 2 * S1 = (S1 + S3) / 5 := by
  subst eS3 eS1
  ring

end AngularModesInSlowViscousFlow
